import Mathlib

/-!
# Strain energy and equilibrium thickness of a wetting layer

A cubic film lies coherently on a (001) substrate with a different lattice constant. Part of it forms a flat wetting layer, the rest large, sparse islands.

The flat film is linearly elastic, with elastic constants a11 = C₁₁ and a12 = C₁₂. It has the same in-plane strain ep in both directions, taken as positive, and no shear. Its free top surface sets the out-of-plane strain to −2·a12·ep/a11.

The surface and interface energy of the layer per area exceeds that of a thick film by As·exp(−h/ds) at thickness h. Here As is the excess at h = 0 and ds is the decay length. Islands relax the elastic energy bs per volume of film material. For As > bs·ds and a sufficient deposit, minimum energy gives the layer thickness ds·log(As/(bs·ds)), with log the natural logarithm.
-/

open Real

namespace StrainEnergyAndEquilibriumThicknessOf

/-- With the out-of-plane strain −2·a12·ep/a11, the elastic energy per volume of the flat film equals the biaxial modulus a11 + a12 − 2·a12²/a11 times the square of the in-plane strain. -/
theorem strain_energy_density_eq_biaxial_modulus_mul_sq (a11 a12 ep : ℝ) (ha11 : 0 < a11) (ha12 : 0 < a12) (hep : 0 < ep) :
    a11 * (2 * ep ^ 2 + ((-2) * a12 * ep / a11) ^ 2) / 2 + a12 * (ep ^ 2 + 2 * ep * ((-2) * a12 * ep / a11)) = (a11 + a12 - 2 * a12 ^ 2 / a11) * ep ^ 2 := by
  field_simp
  ring

/-- The derivative of the thickness expression ds·log(As/(bs·ds)) with respect to the decay length ds, at fixed As and bs, is log(As/(bs·ds)) − 1. -/
theorem deriv_equilibrium_thickness_wrt_decay_length (As bs ds : ℝ) (hAs : 0 < As) (hbs : 0 < bs) (hds : 0 < ds) :
    deriv (fun ds ↦ ds * log (As / (bs * ds))) ds = log (As / (bs * ds)) - 1 := by
  have hder : HasDerivAt (fun ds ↦ ds * log (As / (bs * ds))) _ ds :=
    (hasDerivAt_id' _).fun_mul (((hasDerivAt_const _ As).fun_div ((hasDerivAt_id' _).const_mul bs) (by positivity)).log (by positivity))
  rw [hder.deriv]
  field_simp
  ring

end StrainEnergyAndEquilibriumThicknessOf
